import Mathlib

/-!
# Shear waves in a viscoelastic liquid: slope of the current correlation and denominator of its spectrum

In an isotropic liquid at equilibrium, C(t) is the normalised autocorrelation of the transverse momentum current at wave number k. The viscoelastic premise is an exponential memory function c²k²·exp(−t/τ), with elastic shear-wave speed c and relaxation time τ. It gives C″ + C′/τ + c²k²C = 0, with C(0) = 1 and C′(0) = 0. The spectrum of C at angular frequency ω is proportional to 1/Δ, where Δ = (ω² − c²k²)² + ω²/τ². The solutions for C and this spectrum are taken as given.

All variables are dimensionless: x = t/τ, w = ωτ and q = ckτ. For q < 1/2, C is a combination of two exponentials with decay rates la and lb, in units of 1/τ. For q > 1/2, C oscillates with damping rate 1/(2τ) and angular frequency ω₁, and bb = ω₁τ, so that bb² = q² − 1/4.
-/

open Real

namespace ShearWavesInAViscoelasticLiquid

/-- For distinct positive decay rates la and lb and time x > 0, the overdamped correlation (lb·exp(−la·x) − la·exp(−lb·x))/(lb − la) has the derivative −la·lb·(exp(−la·x) − exp(−lb·x))/(lb − la) with respect to x. -/
theorem overdamped_correlation_derivative (x la lb : ℝ) (hx : 0 < x) (hla : 0 < la) (hlb : 0 < lb) (hne : lb - la ≠ 0) :
    deriv (fun x ↦ (lb * exp ((-la) * x) - la * exp ((-lb) * x)) / (lb - la)) x = (-la) * lb * (exp ((-la) * x) - exp ((-lb) * x)) / (lb - la) := by
  have hder : HasDerivAt (fun x ↦ (lb * exp ((-la) * x) - la * exp ((-lb) * x)) / (lb - la)) _ x :=
    ((((hasDerivAt_id' _).const_mul (-la)).exp.const_mul lb).fun_sub (((hasDerivAt_id' _).const_mul (-lb)).exp.const_mul la)).div_const (lb - la)
  rw [hder.deriv]
  ring

/-- For oscillation frequency bb > 0 and time x > 0, the oscillating correlation exp(−x/2)·(cos(bb·x) + sin(bb·x)/(2·bb)) has the derivative −((bb² + 1/4)/bb)·exp(−x/2)·sin(bb·x) with respect to x. -/
theorem oscillating_correlation_derivative (x bb : ℝ) (hx : 0 < x) (hbb : 0 < bb) :
    deriv (fun x ↦ exp ((-x) / 2) * (cos (bb * x) + sin (bb * x) / (2 * bb))) x = (-(bb ^ 2 + 1 / 4)) / bb * exp ((-x) / 2) * sin (bb * x) := by
  have hder : HasDerivAt (fun x ↦ exp ((-x) / 2) * (cos (bb * x) + sin (bb * x) / (2 * bb))) _ x :=
    ((hasDerivAt_id' _).fun_neg.div_const 2).exp.fun_mul (((hasDerivAt_id' _).const_mul bb).cos.fun_add (((hasDerivAt_id' _).const_mul bb).sin.div_const (2 * bb)))
  rw [hder.deriv]
  field_simp
  ring

/-- Completing the square in w², the spectral denominator τ⁴Δ = (w² − q²)² + w² equals (w² − (q² − 1/2))² + q² − 1/4. -/
theorem spectral_denominator_completed_square (q w : ℝ) (hq : 0 < q) (hw : 0 < w) :
    (w ^ 2 - q ^ 2) ^ 2 + w ^ 2 = (w ^ 2 - (q ^ 2 - 1 / 2)) ^ 2 + q ^ 2 - 1 / 4 := by
  ring

/-- In the oscillating regime, with q² written as bb² + 1/4, the spectral denominator τ⁴Δ is the product of the denominators of two Lorentzians of half-width 1/2, centred at w = bb and w = −bb. -/
theorem spectral_denominator_factors_into_lorentzian_denominators (w bb : ℝ) (hw : 0 < w) (hbb : 0 < bb) :
    (w ^ 2 - bb ^ 2 - 1 / 4) ^ 2 + w ^ 2 = ((w - bb) ^ 2 + 1 / 4) * ((w + bb) ^ 2 + 1 / 4) := by
  ring

end ShearWavesInAViscoelasticLiquid
